import Mathlib

/-!
# Pit rim motion under ion erosion

A vertical ion beam of flux J erodes a pit wall beside a flat plateau; n is the target's atomic density. Redeposition and reflected ions are neglected. Slopes are divided by a slope scale k. The assumed yield is Y0 φ(s), with Y0 the yield at normal incidence and φ(s) = (1 + Ks²)/(1 + s⁴); K sets its initial rise.

For a wall of scaled slope s, phis is φ(s) and gs is the signed chord speed of a single rim, positive outward, in units of V0 = J Y0/(n k).

The curvature is φ″(s) = 2P/(1 + z²)³, with z = s² and P = K − 6z − 12Kz² + 10z³ + 3Kz⁴.

For a shallow rim, φ ≈ 1 + Ks², and smoothing D ∂²h/∂x² acts on the height h. Then w is the wall's scaled slope, X the horizontal position relative to the moving rim in units of D/V0, positive towards the plateau, and prof the local scaled slope.
-/

open Real

namespace PitRimMotionUnderIonErosion

/-- The slope of the chord on the yield curve φ from the plateau (slope 0, φ = 1) to the wall (slope s) equals the scaled rim speed (Ks − s³)/(1 + s⁴). -/
theorem yield_chord_slope_eq_rim_speed (s K gs phis : ℝ) (hs : 0 < s) (hK : 0 < K) (egs : gs = (K * s - s ^ 3) / (1 + s ^ 4))
    (ephis : phis = (1 + K * s ^ 2) / (1 + s ^ 4)) :
    (phis - 1) / s = gs := by
  subst ephis egs
  field_simp
  ring

/-- At z = √(3/5), the polynomial P in the curvature of the yield curve equals −128K/25. -/
theorem yield_curvature_polynomial_at_sqrt_three_fifths (K : ℝ) (hK : 0 < K) :
    K - 6 * √(3 / 5) - 12 * K * (√(3 / 5)) ^ 2 + 10 * (√(3 / 5)) ^ 3 + 3 * K * (√(3 / 5)) ^ 4 = (-128) * K / 25 := by
  grind

/-- On the plateau side of the rim, the slope profile w/(1 + exp(KwX)) has the derivative −K · prof · (w − prof) with respect to X. -/
theorem deriv_shallow_rim_profile (K w X prof : ℝ) (hK : 0 < K) (hw : 0 < w) (hX : 0 < X)
    (eprof : prof = w / (1 + exp (K * w * X))) :
    deriv (fun X ↦ w / (1 + exp (K * w * X))) X = (-K) * prof * (w - prof) := by
  subst eprof
  have hder : HasDerivAt (fun X ↦ w / (1 + exp (K * w * X))) _ X :=
    (hasDerivAt_const _ w).fun_div (((hasDerivAt_id' _).const_mul (K * w)).exp.const_add 1) (by positivity)
  rw [hder.deriv]
  field_simp
  ring

end PitRimMotionUnderIonErosion
